import Mathlib

/-!
# Tetragonal distortions of a tetrahedral site in linear T⊗e coupling

An orbital triplet at a tetrahedral (T_d) site couples linearly to a vibration of symmetry e, as in a model of Cr²⁺ in ZnSe. The Cartesian coordinates x, y, z lie along the three twofold axes. The vibrational coordinates qt = Q_θ and qp = Q_ε are lengths and transform as the quadratic forms ft = 2z² − x² − y² and fe = √3(x² − y²), respectively. The threefold rotation about [111], applied once and twice, turns ft into the corresponding forms along x and y.

In the model the central ion is fixed, and its four neighbours move along the gradients of the two forms. For the neighbour whose undistorted bond points along (1, 1, 1), the displacement has the Cartesian components ux, uy, uz and is taken to be (ux, uy, uz) = qt·(−1, −1, 2)/(2√6) + qp·(1, −1, 0)/(2√2).
-/

open Real

namespace TetragonalDistortionsOfATetrahedralSite

/-- The tetragonal form along x, 2x² − y² − z², equals the combination −ft/2 + (√3/2)·fe of the two quadratic forms of symmetry e. -/
theorem tetragonal_form_along_x_decomposition (x y z fe ft : ℝ) (efe : fe = √3 * (x ^ 2 - y ^ 2))
    (eft : ft = 2 * z ^ 2 - x ^ 2 - y ^ 2) :
    2 * x ^ 2 - y ^ 2 - z ^ 2 = (-ft) / 2 + √3 / 2 * fe := by
  subst eft efe
  field_simp
  rw [Real.sq_sqrt (by positivity)]
  ring

/-- The tetragonal form along y, 2y² − z² − x², equals the combination −ft/2 − (√3/2)·fe of the two quadratic forms of symmetry e. -/
theorem tetragonal_form_along_y_decomposition (x y z fe ft : ℝ) (efe : fe = √3 * (x ^ 2 - y ^ 2))
    (eft : ft = 2 * z ^ 2 - x ^ 2 - y ^ 2) :
    2 * y ^ 2 - z ^ 2 - x ^ 2 = (-ft) / 2 - √3 / 2 * fe := by
  subst eft efe
  field_simp
  rw [Real.sq_sqrt (by positivity)]
  ring

/-- The displacement components of the neighbour along (1, 1, 1) sum to zero, so its displacement is perpendicular to its undistorted bond. -/
theorem neighbour_displacement_perpendicular_to_bond (qt qp ux uy uz : ℝ) (eux : ux = (-qt) / (2 * √6) + qp / (2 * √2))
    (euy : uy = (-qt) / (2 * √6) - qp / (2 * √2)) (euz : uz = 2 * qt / (2 * √6)) :
    ux + uy + uz = 0 := by
  subst euz euy eux
  ring

/-- The displacement of the neighbour along (1, 1, 1) has the squared length (Q_θ² + Q_ε²)/4. -/
theorem neighbour_displacement_squared_length (qt qp ux uy uz : ℝ) (eux : ux = (-qt) / (2 * √6) + qp / (2 * √2))
    (euy : uy = (-qt) / (2 * √6) - qp / (2 * √2)) (euz : uz = 2 * qt / (2 * √6)) :
    ux ^ 2 + uy ^ 2 + uz ^ 2 = (qt ^ 2 + qp ^ 2) / 4 := by
  subst euz euy eux
  grind

end TetragonalDistortionsOfATetrahedralSite
